import Mathlib

/-!
# Transmission through the Eckart barrier: change of variable and T + R = 1

A particle of mass m and energy E > max(0, A) arrives from the left and obeys the stationary Schrödinger equation with the Eckart potential V = Ay/(1+y) + By/(1+y)², where y = exp(x/a), a > 0 is a length, and A, B are real energies. The dimensionless position is s = x/a, and zs = 1/(1+exp s). The wave numbers far left and far right, multiplied by a, are p = a√(2mE)/ħ and q = a√(2m(E−A))/ħ, so p² − q² = 2mAa²/ħ². The parameter dl satisfies dl² + 1/4 = 2mBa²/ħ² and is taken real and positive, which requires 8mBa²/ħ² > 1. Qs is the coefficient Q in the Schrödinger equation d²ψ/ds² + Qψ = 0, written in terms of zs. Tf and Rf are the transmission and reflection probabilities, whose closed forms are taken as premises.
-/

open Real

namespace TransmissionThroughTheEckartBarrierChange

/-- The variable zs = 1/(1 + exp s) has derivative −zs(1 − zs) with respect to the dimensionless position s. -/
theorem deriv_of_logistic_variable (s zs : ℝ) (ezs : zs = 1 / (1 + exp s)) :
    deriv (fun s ↦ 1 / (1 + exp s)) s = (-zs) * (1 - zs) := by
  subst ezs
  have hder : HasDerivAt (fun s ↦ 1 / (1 + exp s)) _ s :=
    (hasDerivAt_const _ 1).fun_div ((hasDerivAt_id' _).exp.const_add 1) (by positivity)
  rw [hder.deriv]
  field_simp
  ring

/-- For the Eckart potential, the scaled kinetic energy 2ma²(E − V)/ħ², written in terms of exp s, equals the quadratic Qs = p²·zs + q²(1 − zs) − (dl² + 1/4)·zs(1 − zs). -/
theorem scaled_kinetic_energy_quadratic_in_logistic_variable (p q dl s zs Qs : ℝ) (hp : 0 < p) (hq : 0 < q) (hdl : 0 < dl)
    (ezs : zs = 1 / (1 + exp s))
    (eQs : Qs = p ^ 2 * zs + q ^ 2 * (1 - zs) - (dl ^ 2 + 1 / 4) * zs * (1 - zs)) :
    p ^ 2 - (p ^ 2 - q ^ 2) * exp s / (1 + exp s) - (dl ^ 2 + 1 / 4) * exp s / (1 + exp s) ^ 2 = Qs := by
  subst eQs ezs
  field_simp
  ring

/-- The closed forms Tf = [cosh 2π(p+q) − cosh 2π(p−q)]/D and Rf = [cosh 2π(p−q) + cosh(2π·dl)]/D, with common denominator D = cosh 2π(p+q) + cosh(2π·dl), add up to 1. -/
theorem transmission_add_reflection_eq_one (p q dl Rf Tf : ℝ) (hp : 0 < p) (hq : 0 < q) (hdl : 0 < dl)
    (eRf : Rf = (cosh (2 * π * (p - q)) + cosh (2 * π * dl)) / (cosh (2 * π * (p + q)) + cosh (2 * π * dl)))
    (eTf : Tf = (cosh (2 * π * (p + q)) - cosh (2 * π * (p - q))) / (cosh (2 * π * (p + q)) + cosh (2 * π * dl))) :
    Tf + Rf = 1 := by
  subst eTf eRf
  field_simp
  ring

end TransmissionThroughTheEckartBarrierChange
